import Mathlib

/-!
# Thermal donor annihilation in silicon during a linear cooling ramp

A silicon wafer containing thermal donors, which are oxygen-related donors, is cooled after an anneal. Its uniform temperature falls linearly in time. The donors annihilate by a first-order process whose rate constant follows the Arrhenius law A·exp(−b/T), and no new donors form.

T is the absolute temperature, A the Arrhenius prefactor, b the activation energy divided by the Boltzmann constant, and r the cooling rate −dT/dt, a positive number. All four are positive.

The remaining exponent at T is the time integral of the rate constant for cooling from T towards absolute zero. For b/T ≫ 1 it is approximated by A·T²·exp(−b/T)/(r·b), called the approximate remaining exponent.
-/

open Real

namespace ThermalDonorAnnihilationInSiliconDuring

/-- The derivative of the approximate remaining exponent with respect to temperature is the rate constant divided by the cooling rate, times the factor 1 + 2T/b. -/
theorem deriv_approx_remaining_exponent (T A b r : ℝ) (hT : 0 < T) (hA : 0 < A) (hb : 0 < b) (hr : 0 < r) :
    deriv (fun T ↦ A * T ^ 2 * exp ((-b) / T) / (r * b)) T = A * exp ((-b) / T) * (1 + 2 * T / b) / r := by
  have hder : HasDerivAt (fun T ↦ A * T ^ 2 * exp ((-b) / T) / (r * b)) _ T :=
    ((((hasDerivAt_id' _).fun_pow 2).const_mul A).fun_mul ((hasDerivAt_const _ (-b)).fun_div (hasDerivAt_id' _) (by positivity)).exp).div_const (r * b)
  rw [hder.deriv]
  field_simp
  ring

/-- The cooling rate times the temperature derivative of the rate constant, divided by the rate constant, equals r·b/T². This is the relative rate at which the rate constant falls during the ramp. -/
theorem relative_decay_rate_of_rate_constant (T A b r : ℝ) (hT : 0 < T) (hA : 0 < A) (hb : 0 < b) (hr : 0 < r) :
    r * deriv (fun T ↦ A * exp ((-b) / T)) T / (A * exp ((-b) / T)) = r * b / T ^ 2 := by
  have hder : HasDerivAt (fun T ↦ A * exp ((-b) / T)) _ T :=
    ((hasDerivAt_const _ (-b)).fun_div (hasDerivAt_id' _) (by positivity)).exp.const_mul A
  rw [hder.deriv]
  field_simp
  ring

end ThermalDonorAnnihilationInSiliconDuring
